import Mathlib

/-!
# Interstitial diffusion into silicon with saturable traps

Self-interstitials diffuse from the surface of silicon into a region with immobile, initially empty traps of density N. Each trap captures one interstitial and never releases it. The exposure is the time integral of the free-interstitial concentration at a fixed depth.

t is the time and S1 the density of filled traps. In the capture law, k is the coefficient in the capture rate k t² per empty trap, which belongs to a free concentration growing as t².

For the front, the surface is held at the constant free concentration C0, capture is fast and C0 is much smaller than N. D is the diffusivity of free interstitials, x the depth of a point behind the front, and xf = √(2 D C0 t / N) the depth of the front to leading order in C0/N.

For capture at a finite rate, u is the exposure multiplied by the capture coefficient, a dimensionless quantity.
-/

open Real

namespace InterstitialDiffusionIntoSiliconWithSaturable

/-- With the capture rate k t² per empty trap, the filled-trap density N (1 − exp(−k t³/3)) grows at the rate k t² (N − S1), where N − S1 is the density of empty traps. -/
theorem filled_traps_satisfy_capture_law_for_quadratic_rate (t N k S1 : ℝ) (ht : 0 < t) (hN : 0 < N) (hk : 0 < k)
    (eS1 : S1 = N * (1 - exp ((-k) * t ^ 3 / 3))) :
    deriv (fun t ↦ N * (1 - exp ((-k) * t ^ 3 / 3))) t = k * t ^ 2 * (N - S1) := by
  subst eS1
  have hder : HasDerivAt (fun t ↦ N * (1 - exp ((-k) * t ^ 3 / 3))) _ t :=
    (((((hasDerivAt_id' _).fun_pow 3).const_mul (-k)).div_const 3).exp.const_sub 1).const_mul N
  rw [hder.deriv]
  ring

/-- At fixed depth x, the time derivative of the exposure N (xf − x)²/(2 D) is the free concentration C0 (1 − x/xf), which is linear in depth. -/
theorem deriv_exposure_eq_linear_concentration_profile (x t D C0 N xf : ℝ) (hx : 0 < x) (ht : 0 < t) (hD : 0 < D) (hC0 : 0 < C0) (hN : 0 < N)
    (exf : xf = √(2 * D * C0 * t / N)) :
    deriv (fun t ↦ N * (√(2 * D * C0 * t / N) - x) ^ 2 / (2 * D)) t = C0 * (1 - x / xf) := by
  subst exf
  have hder : HasDerivAt (fun t ↦ N * (√(2 * D * C0 * t / N) - x) ^ 2 / (2 * D)) _ t :=
    (((((((hasDerivAt_id' _).const_mul (2 * D * C0)).div_const N).sqrt (by positivity)).sub_const x).fun_pow 2).const_mul N).div_const (2 * D)
  rw [hder.deriv]
  field_simp
  ring

/-- The derivative of u − 1 + exp(−u) with respect to the scaled exposure u is 1 − exp(−u), the fraction of traps that are filled. -/
theorem deriv_first_integral_term_eq_filled_fraction (u : ℝ) (hu : 0 < u) :
    deriv (fun u ↦ u - 1 + exp (-u)) u = 1 - exp (-u) := by
  have hder : HasDerivAt (fun u ↦ u - 1 + exp (-u)) _ u :=
    ((hasDerivAt_id' _).sub_const 1).fun_add (hasDerivAt_id' _).fun_neg.exp
  rw [hder.deriv]
  ring

end InterstitialDiffusionIntoSiliconWithSaturable
